import Mathlib

/-!
# Energy and growth rate of ripening interstitial loops

Circular, unfaulted prismatic interstitial loops exchange interstitials by quasi-steady diffusion in an elastically isotropic crystal, without interacting elastically. A loop has radius r, Burgers vector length b, energy G b² r (Lr − 1)/(2(1 − p)) and capture radius πr/Lr. Its equilibrium interstitial concentration is linearised to Cs (1 + A Lr/r).

G is the shear modulus, p the Poisson ratio, Om the atomic volume, kT the thermal energy, r0 the core radius, D the interstitial diffusivity and Cs the equilibrium interstitial concentration in the loop-free crystal. At the critical radius rc a loop neither grows nor shrinks. Lr = ln(8r/r0), Lc = ln(8rc/r0), A = G b Om/(4π(1 − p)kT) and Ks = G Om² D Cs/(2(1 − p)kT).

The scaled radius is u = r/rc, and Vu is (rc²/Ks) du/dt for Lc/Lr set to 1 and (rc/Ks) drc/dt = 1/4, with t the time.
-/

open Real

namespace EnergyAndGrowthRateOfRipening

/-- The rate dr/dt given by the net capture of interstitials equals Ks (Lc/(rc Lr) − 1/r). The logarithm cancels in the 1/r term, while the other term keeps the ratio Lc/Lr. -/
theorem loop_growth_rate_from_interstitial_capture (r rc r0 b Om G p D Cs kT A Ks Lc Lr : ℝ) (hr : 0 < r) (hrc : 0 < rc) (hr0 : 0 < r0)
    (hb : 0 < b) (hOm : 0 < Om) (hG : 0 < G) (hp : 0 < p) (hD : 0 < D) (hCs : 0 < Cs)
    (hkT : 0 < kT) (hne : 4 * π * (1 - p) * kT ≠ 0) (hne1 : 2 * (1 - p) * kT ≠ 0)
    (hne2 : Lr ≠ 0) (hne3 : rc * Lr ≠ 0) (eA : A = G * b * Om / (4 * π * (1 - p) * kT))
    (eKs : Ks = G * Om ^ 2 * D * Cs / (2 * (1 - p) * kT)) (eLc : Lc = log (8 * rc / r0))
    (eLr : Lr = log (8 * r / r0)) :
    Om / (2 * π * r * b) * 4 * π * D * (π * r / Lr) * Cs * (A * Lc / rc - A * Lr / r) = Ks * (Lc / (rc * Lr) - 1 / r) := by
  subst eLr eLc eKs eA
  grind

/-- The leading-order rate of change of the scaled radius, Vu = 1 − 1/u − u/4, equals −(2 − u)²/(4u). -/
theorem leading_order_scaled_growth_rate_factored (u Vu : ℝ) (hu : 0 < u) (eVu : Vu = 1 - 1 / u - u / 4) :
    Vu = (-(2 - u) ^ 2) / (4 * u) := by
  subst eVu
  field_simp
  ring

end EnergyAndGrowthRateOfRipening
